import Mathlib

/-!
# Absorption and energy loss of a slow charge in an electron gas

A point charge moves at constant speed q through a uniform, unpolarised electron gas at zero temperature with Fermi wavenumber p, in Hartree atomic units. The response is linear: the imaginary part ε₂ of the dielectric function ε is that of the random-phase approximation, and the real part is the static Thomas-Fermi form 1 + κ²/k², with κ the Thomas-Fermi wavenumber. Here k is the wavenumber of a field component and s the cosine of the angle between its wavevector and the velocity, so its frequency is ω = kqs. The symbol a stands for k² + κ². In the first theorem w is the frequency ω; in the second it is a dimensionless number that fixes the wavenumber as k = 2(p + qsw).
-/

open Real

namespace AbsorptionAndEnergyLossOfA

/-- The expressions p² − (ω/k − k/2)² and p² − (ω/k + k/2)², the squared radii of the two Fermi-sphere cross-sections that determine ε₂, differ by 2ω. -/
theorem fermi_disc_radius_sq_sub_eq_two_mul_frequency (k w p : ℝ) (hk : 0 < k) (hw : 0 < w) (hp : 0 < p) :
    p ^ 2 - (w / k - k / 2) ^ 2 - (p ^ 2 - (w / k + k / 2) ^ 2) = 2 * w := by
  field_simp
  ring

/-- At the wavenumber k = 2(p + qsw), which lies above 2p, the expression p² − (ω/k − k/2)² equals qs(1 − w)(2p − qs(1 − w)). -/
theorem fermi_disc_radius_sq_above_twice_fermi_wavenumber (s w q p : ℝ) (hs : 0 < s) (hw : 0 < w) (hq : 0 < q) (hp : 0 < p) :
    p ^ 2 - (q * s - (p + q * s * w)) ^ 2 = q * s * (1 - w) * (2 * p - q * s * (1 - w)) := by
  ring

/-- The derivative of (s − (a/(2q)) arctan(2qs/a))/(4q²) with respect to s is s²/(a² + 4q²s²). This is the s-dependence of ω Im(−1/ε) at fixed k where ε₂ = 2ω/k³, with ε₂² kept in the denominator. -/
theorem deriv_antiderivative_of_energy_loss_integrand (s a q : ℝ) (hs : 0 < s) (ha : 0 < a) (hq : 0 < q) :
    deriv (fun s ↦ (s - a / (2 * q) * arctan (2 * q * s / a)) / (4 * q ^ 2)) s = s ^ 2 / (a ^ 2 + 4 * q ^ 2 * s ^ 2) := by
  have hder : HasDerivAt (fun s ↦ (s - a / (2 * q) * arctan (2 * q * s / a)) / (4 * q ^ 2)) _ s :=
    ((hasDerivAt_id' _).fun_sub ((((hasDerivAt_id' _).const_mul (2 * q)).div_const a).arctan.const_mul (a / (2 * q)))).div_const (4 * q ^ 2)
  rw [hder.deriv]
  field_simp
  ring

end AbsorptionAndEnergyLossOfA
